import Mathlib

/-!
# Phase of the second-order amplitude for tilted lead levels in the Demkov–Osherov model

A dot level βt is swept linearly past two lead levels, level 1 at energy 0 and level 2 at Δ + εβt, with β, Δ > 0. The fermions are spinless and noninteracting, and each lead level couples only to the dot. Parallel lead levels, ε = 0, give the Demkov–Osherov model.

In the theorems, ep is the tilt ε, lam is the scaled spacing λ = Δ/√(ħβ), and x is the scaled time t√(β/ħ). The diabatic phases are x²/2 for the dot, 0 for level 1 and λx + εx²/2 for level 2. At lowest order in the couplings, the amplitude for the route 2 → dot → 1, with hops at x − u and x, is proportional to the integral of exp(iφ) over x and the delay u > 0, where

φ = −x²/2 + m(x − u)²/2 − λ(x − u).

The comments abbreviate m = 1 − ε and b = mu + λ.
-/

open Real

namespace PhaseOfTheSecondOrderAmplitude

/-- For λ > 0, ε > 0 and ε ≠ 1, the phase of the route 2 → dot → 1, collected in powers of the time x of the second hop, is φ = −εx²/2 − bx + (b² − λ²)/(2m). -/
theorem two_hop_phase_collected_in_powers_of_time (lam ep x u : ℝ) (hlam : 0 < lam) (hep : 0 < ep) (hne : 2 * (1 - ep) ≠ 0) :
    (-x ^ 2) / 2 + (1 - ep) * (x - u) ^ 2 / 2 - lam * (x - u) = (-ep) * x ^ 2 / 2 - ((1 - ep) * u + lam) * x + (((1 - ep) * u + lam) ^ 2 - lam ^ 2) / (2 * (1 - ep)) := by
  grind

/-- For λ > 0, ε > 0 and ε ≠ 1, completing the square in x writes the phase of the route 2 → dot → 1 as φ = −ε(x + b/ε)²/2 + b²/(2εm) − λ²/(2m). -/
theorem two_hop_phase_completed_square (lam ep x u : ℝ) (hlam : 0 < lam) (hep : 0 < ep) (hne : 2 * ep * (1 - ep) ≠ 0)
    (hne1 : 2 * (1 - ep) ≠ 0) :
    (-x ^ 2) / 2 + (1 - ep) * (x - u) ^ 2 / 2 - lam * (x - u) = (-ep) * (x + ((1 - ep) * u + lam) / ep) ^ 2 / 2 + ((1 - ep) * u + lam) ^ 2 / (2 * ep * (1 - ep)) - lam ^ 2 / (2 * (1 - ep)) := by
  grind

end PhaseOfTheSecondOrderAmplitude
